import Mathlib

/-!
# Residual oxide step in polishing with a pressure threshold

An oxide film with a raised level (area fraction d, 0 < d < 1) and a low level is polished under the fixed mean pressure P. While the pad touches both levels, their local pressures differ by k times the step height, where k is the pad stiffness in pressure per length. A level loses thickness at the rate a times the excess of its local pressure over the threshold Pth, and nothing below Pth; a is the removal coefficient times the sliding speed. P lies below Pth and above d·Pth, so only the raised level is polished.

ys is the residual step height, at which removal stops. yc is the contact height, below which the low level carries load. For polishing with both levels in contact, y0 is the step height at time zero and sol the step height at time t.
-/

open Real

namespace ResidualOxideStepInPolishingWith

/-- At the contact height, the raised-level pressure formula for a pad touching both levels gives P/d. This is the pressure on the raised level when it carries the whole load. -/
theorem raised_pressure_at_contact_height (d k P yc : ℝ) (hd : 0 < d) (hk : 0 < k) (hP : 0 < P) (eyc : yc = P / (d * k)) :
    P + (1 - d) * k * yc = P / d := by
  subst eyc
  field_simp
  ring

/-- At the residual step height (Pth − P)/(k(1 − d)), the local pressure on the raised level equals the threshold pressure. -/
theorem raised_pressure_at_residual_step_eq_threshold (d k P Pth ys : ℝ) (hd : 0 < d) (hk : 0 < k) (hP : 0 < P) (hPth : 0 < Pth)
    (hne : k * (1 - d) ≠ 0) (eys : ys = (Pth - P) / (k * (1 - d))) :
    P + (1 - d) * k * ys = Pth := by
  subst eys
  grind

/-- At the residual step height, the local pressure on the low level is (P − d·Pth)/(1 − d). -/
theorem low_pressure_at_residual_step (d k P Pth ys : ℝ) (hd : 0 < d) (hk : 0 < k) (hP : 0 < P) (hPth : 0 < Pth)
    (hne : k * (1 - d) ≠ 0) (hne1 : 1 - d ≠ 0) (eys : ys = (Pth - P) / (k * (1 - d))) :
    P - d * k * ys = (P - d * Pth) / (1 - d) := by
  subst eys
  field_simp
  ring

/-- For a mean pressure equal to d·Pth, the formula for the residual step height gives Pth/k. -/
theorem residual_step_formula_at_lower_load_limit (d k Pth : ℝ) (hd : 0 < d) (hk : 0 < k) (hPth : 0 < Pth) (hne : k * (1 - d) ≠ 0) :
    (Pth - d * Pth) / (k * (1 - d)) = Pth / k := by
  grind

/-- The derivative of the residual step height with respect to the raised area fraction, at fixed mean pressure, is (Pth − P)/(k(1 − d)²). -/
theorem deriv_residual_step_wrt_area_fraction (d k P Pth : ℝ) (hd : 0 < d) (hk : 0 < k) (hP : 0 < P) (hPth : 0 < Pth)
    (hne : k * (1 - d) ≠ 0) (hne1 : k * (1 - d) ^ 2 ≠ 0) :
    deriv (fun d ↦ (Pth - P) / (k * (1 - d))) d = (Pth - P) / (k * (1 - d) ^ 2) := by
  have hder : HasDerivAt (fun d ↦ (Pth - P) / (k * (1 - d))) _ d :=
    (hasDerivAt_const _ (Pth - P)).fun_div (((hasDerivAt_id' _).const_sub 1).const_mul k) hne
  rw [hder.deriv]
  field_simp
  ring

/-- The step height whose excess over the residual step decays exponentially at the rate a·k·(1 − d) satisfies the rate equation for polishing of the raised level alone, with the pad touching both levels. -/
theorem exponential_step_decay_satisfies_rate_equation (d k P Pth a y0 t ys sol : ℝ) (hd : 0 < d) (hk : 0 < k) (hP : 0 < P) (hPth : 0 < Pth)
    (ha : 0 < a) (hy0 : 0 < y0) (ht : 0 < t) (hne : k * (1 - d) ≠ 0)
    (eys : ys = (Pth - P) / (k * (1 - d)))
    (esol : sol = ys + (y0 - ys) * exp ((-a) * k * (1 - d) * t)) :
    deriv (fun t ↦ (Pth - P) / (k * (1 - d)) + (y0 - (Pth - P) / (k * (1 - d))) * exp ((-a) * k * (1 - d) * t)) t = (-a) * (P + (1 - d) * k * sol - Pth) := by
  subst esol eys
  have hder : HasDerivAt (fun t ↦ (Pth - P) / (k * (1 - d)) + (y0 - (Pth - P) / (k * (1 - d))) * exp ((-a) * k * (1 - d) * t)) _ t :=
    (((hasDerivAt_id' _).const_mul ((-a) * k * (1 - d))).exp.const_mul (y0 - (Pth - P) / (k * (1 - d)))).const_add ((Pth - P) / (k * (1 - d)))
  rw [hder.deriv]
  grind

/-- The contact height minus the residual step height equals (P − d·Pth)/(k·d·(1 − d)). -/
theorem contact_height_sub_residual_step (d k P Pth yc ys : ℝ) (hd : 0 < d) (hk : 0 < k) (hP : 0 < P) (hPth : 0 < Pth)
    (hne : k * (1 - d) ≠ 0) (hne1 : k * d * (1 - d) ≠ 0) (eyc : yc = P / (d * k))
    (eys : ys = (Pth - P) / (k * (1 - d))) :
    yc - ys = (P - d * Pth) / (k * d * (1 - d)) := by
  subst eys eyc
  grind

/-- At the contact height, the decay rate a·k·(1 − d) times the excess over the residual step equals a(P/d − Pth), the rate at which the step shrinks while the raised level carries the whole load. -/
theorem step_removal_rates_agree_at_contact_height (d k P Pth a yc ys : ℝ) (hd : 0 < d) (hk : 0 < k) (hP : 0 < P) (hPth : 0 < Pth)
    (ha : 0 < a) (hne : k * (1 - d) ≠ 0) (eyc : yc = P / (d * k))
    (eys : ys = (Pth - P) / (k * (1 - d))) :
    a * k * (1 - d) * (yc - ys) = a * (P / d - Pth) := by
  subst eys eyc
  grind

end ResidualOxideStepInPolishingWith
